import Mathlib

/-!
# CF₂ density between two like walls that absorb and emit radicals

CF₂ radicals diffuse steadily (Fick's law, coefficient Dd) between like walls at x = ±aa, with uniform volume source Gsy and loss frequency Ksy. Each wall has sticking probability bb and emits flux Phs. Velocities are Maxwellian (mean speed vv) plus a linear flux-carrying correction: at wall density nn and net flux Jsy into the wall, the arriving and departing fluxes are nn·vv/4 ± Jsy/2.

Write nbs = Gsy/Ksy (volume balance density), lam = √(Dd/Ksy) (diffusion length), ww = Dd/lam, hsy = vv·bb/(2(2−bb)) (wall loss velocity), Ssy = 2·Phs/(2−bb) (wall source flux), Dsy = ww·sinh(aa/lam) + hsy·cosh(aa/lam). The density profile, taken as given, is nsol = nbs + (Ssy−hsy·nbs)·cosh(x/lam)/Dsy; Jwall is its net flux into a wall. The weight thsy = hsy·cosh(x/lam)/Dsy equals t0 at the centre and t1 at the walls; rr is Phs divided by the threshold flux bb·vv·nbs/4.
-/

open Real

namespace CfDensityBetweenTwoLikeWalls

/-- If the net flux into a wall is Jsy = hsy·nn − Ssy, the departing flux equals the fraction 1 − bb of the arriving flux plus the emitted flux Phs. -/
theorem wall_condition_satisfies_particle_balance (nn vv Phs bb Ssy hsy Jsy : ℝ) (hnn : 0 < nn) (hvv : 0 < vv) (hPhs : 0 < Phs)
    (hbb : 0 < bb) (hne : 2 - bb ≠ 0) (hne1 : 2 * (2 - bb) ≠ 0)
    (eSsy : Ssy = 2 * Phs / (2 - bb)) (ehsy : hsy = vv * bb / (2 * (2 - bb)))
    (eJsy : Jsy = hsy * nn - Ssy) :
    nn * vv / 4 - Jsy / 2 = (1 - bb) * (nn * vv / 4 + Jsy / 2) + Phs := by
  subst eJsy ehsy eSsy
  field_simp
  ring

/-- The difference between the wall source flux Ssy and hsy·nbs is 2/(2 − bb) times the difference between the emitted flux Phs and the threshold flux bb·vv·nbs/4. -/
theorem wall_source_excess_eq_scaled_emission_excess (vv Phs nbs bb Ssy hsy : ℝ) (hvv : 0 < vv) (hPhs : 0 < Phs) (hnbs : 0 < nbs)
    (hbb : 0 < bb) (hne : 2 - bb ≠ 0) (hne1 : 2 * (2 - bb) ≠ 0)
    (eSsy : Ssy = 2 * Phs / (2 - bb)) (ehsy : hsy = vv * bb / (2 * (2 - bb))) :
    Ssy - hsy * nbs = 2 * (Phs - bb * vv * nbs / 4) / (2 - bb) := by
  subst ehsy eSsy
  field_simp
  ring

/-- When each wall emits the threshold flux bb·vv·nbs/4, the density profile equals the volume balance density nbs at every position x. -/
theorem profile_uniform_at_threshold_emission (x vv Dd lam aa nbs bb : ℝ) (hvv : 0 < vv) (hDd : 0 < Dd) (hlam : 0 < lam) (haa : 0 < aa)
    (hnbs : 0 < nbs) (hbb : 0 < bb)
    (hne : Dd / lam * sinh (aa / lam) + vv * bb / (2 * (2 - bb)) * cosh (aa / lam) ≠ 0)
    (hne1 : 2 - bb ≠ 0) (hne2 : 2 * (2 - bb) ≠ 0) :
    Dd / lam ^ 2 * nbs / (Dd / lam ^ 2) + (2 * (bb * vv * nbs / 4) / (2 - bb) - vv * bb / (2 * (2 - bb)) * (Dd / lam ^ 2 * nbs) / (Dd / lam ^ 2)) * cosh (x / lam) / (Dd / lam * sinh (aa / lam) + vv * bb / (2 * (2 - bb)) * cosh (aa / lam)) = nbs := by
  field_simp
  ring

/-- The Fick flux of the density profile at the wall x = aa, that is, −Dd times its derivative with respect to x there, equals −(Ssy − hsy·Gsy/Ksy)·ww·sinh(aa/lam)/Dsy. -/
theorem net_wall_flux_of_profile (vv Phs Dd lam aa nbs bb hsy ww Dsy Ksy Gsy Ssy Jwall : ℝ) (hvv : 0 < vv)
    (hPhs : 0 < Phs) (hDd : 0 < Dd) (hlam : 0 < lam) (haa : 0 < aa) (hnbs : 0 < nbs)
    (hbb : 0 < bb) (hne : 2 * (2 - bb) ≠ 0) (hne1 : 2 - bb ≠ 0) (hne2 : Dsy ≠ 0)
    (hne3 : Dd / lam * sinh (aa / lam) + vv * bb / (2 * (2 - bb)) * cosh (aa / lam) ≠ 0)
    (ehsy : hsy = vv * bb / (2 * (2 - bb))) (eww : ww = Dd / lam)
    (eDsy : Dsy = ww * sinh (aa / lam) + hsy * cosh (aa / lam)) (eKsy : Ksy = Dd / lam ^ 2)
    (eGsy : Gsy = Ksy * nbs) (eSsy : Ssy = 2 * Phs / (2 - bb))
    (eJwall : Jwall = (-(Ssy - hsy * Gsy / Ksy)) * ww * sinh (aa / lam) / Dsy) :
    (-Dd) * deriv (fun x ↦ Dd / lam ^ 2 * nbs / (Dd / lam ^ 2) + (2 * Phs / (2 - bb) - vv * bb / (2 * (2 - bb)) * (Dd / lam ^ 2 * nbs) / (Dd / lam ^ 2)) * cosh (x / lam) / (Dd / lam * sinh (aa / lam) + vv * bb / (2 * (2 - bb)) * cosh (aa / lam))) aa = Jwall := by
  subst eJwall eSsy eGsy eKsy eDsy eww ehsy
  have hder : HasDerivAt (fun x ↦ Dd / lam ^ 2 * nbs / (Dd / lam ^ 2) + (2 * Phs / (2 - bb) - vv * bb / (2 * (2 - bb)) * (Dd / lam ^ 2 * nbs) / (Dd / lam ^ 2)) * cosh (x / lam) / (Dd / lam * sinh (aa / lam) + vv * bb / (2 * (2 - bb)) * cosh (aa / lam))) _ aa :=
    ((((hasDerivAt_id' _).div_const lam).cosh.const_mul (2 * Phs / (2 - bb) - vv * bb / (2 * (2 - bb)) * (Dd / lam ^ 2 * nbs) / (Dd / lam ^ 2))).div_const (Dd / lam * sinh (aa / lam) + vv * bb / (2 * (2 - bb)) * cosh (aa / lam))).const_add (Dd / lam ^ 2 * nbs / (Dd / lam ^ 2))
  rw [hder.deriv]
  ring

/-- The wall balance density Ssy/hsy, the ratio of the wall source flux to the wall loss velocity, equals 4·Phs/(bb·vv). -/
theorem wall_balance_density_in_terms_of_emission (vv Phs bb Ssy hsy : ℝ) (hvv : 0 < vv) (hPhs : 0 < Phs) (hbb : 0 < bb) (hne : 2 - bb ≠ 0)
    (hne1 : 2 * (2 - bb) ≠ 0) (hne2 : hsy ≠ 0) (eSsy : Ssy = 2 * Phs / (2 - bb))
    (ehsy : hsy = vv * bb / (2 * (2 - bb))) :
    Ssy / hsy = 4 * Phs / (bb * vv) := by
  subst ehsy eSsy
  field_simp
  ring

/-- The density at position x is the volume balance density nbs with weight 1 − thsy plus the wall balance density 4·Phs/(bb·vv) with weight thsy. -/
theorem profile_as_weighted_sum_of_balance_densities (x vv Phs Dd lam aa nbs bb hsy ww Dsy Ksy Gsy Ssy nsol thsy : ℝ) (hvv : 0 < vv)
    (hPhs : 0 < Phs) (hDd : 0 < Dd) (hlam : 0 < lam) (haa : 0 < aa) (hnbs : 0 < nbs)
    (hbb : 0 < bb) (hne : 2 * (2 - bb) ≠ 0) (hne1 : 2 - bb ≠ 0) (hne2 : Dsy ≠ 0)
    (ehsy : hsy = vv * bb / (2 * (2 - bb))) (eww : ww = Dd / lam)
    (eDsy : Dsy = ww * sinh (aa / lam) + hsy * cosh (aa / lam)) (eKsy : Ksy = Dd / lam ^ 2)
    (eGsy : Gsy = Ksy * nbs) (eSsy : Ssy = 2 * Phs / (2 - bb))
    (ensol : nsol = Gsy / Ksy + (Ssy - hsy * Gsy / Ksy) * cosh (x / lam) / Dsy)
    (ethsy : thsy = hsy * cosh (x / lam) / Dsy) :
    nsol = (1 - thsy) * nbs + thsy * 4 * Phs / (bb * vv) := by
  subst ethsy ensol eSsy eGsy eKsy eDsy eww ehsy
  field_simp
  ring

/-- At fixed weights t0 and t1, the wall-to-centre density ratio (1 + (rr − 1)·t1)/(1 + (rr − 1)·t0) has the derivative (t1 − t0)/(1 + (rr − 1)·t0)² with respect to the emission ratio rr. -/
theorem derivative_of_contrast_in_emission_ratio (rr t0 t1 : ℝ) (hrr : 0 < rr) (ht0 : 0 < t0) (ht1 : 0 < t1) (hne : 1 + (rr - 1) * t0 ≠ 0)
    (hne1 : (1 + (rr - 1) * t0) ^ 2 ≠ 0) :
    deriv (fun rr ↦ (1 + (rr - 1) * t1) / (1 + (rr - 1) * t0)) rr = (t1 - t0) / (1 + (rr - 1) * t0) ^ 2 := by
  have hder : HasDerivAt (fun rr ↦ (1 + (rr - 1) * t1) / (1 + (rr - 1) * t0)) _ rr :=
    ((((hasDerivAt_id' _).sub_const 1).mul_const t1).const_add 1).fun_div ((((hasDerivAt_id' _).sub_const 1).mul_const t0).const_add 1) hne
  rw [hder.deriv]
  ring

end CfDensityBetweenTwoLikeWalls
